import Mathlib

/-!
# Pattern shift in crystal growth from the orientation dependence of the growth rate

A crystal surface z = h(x,t) grows along its normal at a smooth rate R(θ) depending only on the slope angle θ = arctan p, where p = ∂h/∂x. Thus ∂h/∂t = F(p) = √(1+p²)·R(arctan p). A shallow surface step shifts by s toward +x while a thickness T grows, with s/T = −R′(0)/R(0); this formula is taken as given here.

Three rate laws appear. In R = r0 + r1·θ + r2·θ²/2, the numbers r0, r1, r2 are R, dR/dθ, d²R/dθ² at θ = 0. In R = Vz·cos θ − Vx·sin θ, with θ written th, the surface translates rigidly with velocity components Vx along the wafer and Vz along its normal. An assumed model for Si(001) has R proportional to 1 + bb·sin²(θ + mm), with anisotropy parameter bb and miscut angle mm. Angles are in radians.
-/

open Real

namespace PatternShiftInCrystalGrowthFrom

/-- For the quadratic rate law with positive r0, r1 and r2, the derivative of the vertical growth rate F(p) with respect to the slope p at p = 0 equals r1. -/
theorem height_rate_slope_derivative_at_zero_for_quadratic_rate (r0 r1 r2 : ℝ) (hr0 : 0 < r0) (hr1 : 0 < r1) (hr2 : 0 < r2) :
    deriv (fun p ↦ √(1 + p ^ 2) * (r0 + r1 * arctan p + r2 * (arctan p) ^ 2 / 2)) 0 = r1 := by
  have hder : HasDerivAt (fun p ↦ √(1 + p ^ 2) * (r0 + r1 * arctan p + r2 * (arctan p) ^ 2 / 2)) _ 0 :=
    ((((hasDerivAt_id' _).fun_pow 2).const_add 1).sqrt (by positivity)).fun_mul ((((hasDerivAt_id' _).arctan.const_mul r1).const_add r0).fun_add ((((hasDerivAt_id' _).arctan.fun_pow 2).const_mul r2).div_const 2))
  rw [hder.deriv]
  norm_num

/-- For the rate law of a rigid translation with positive Vx and Vz, the shift ratio −R′(0)/R(0) equals Vx/Vz. -/
theorem shift_ratio_for_rigid_translation (Vx Vz : ℝ) (hVx : 0 < Vx) (hVz : 0 < Vz) (hne : Vz * cos 0 - Vx * sin 0 ≠ 0) :
    (-deriv (fun th ↦ Vz * cos th - Vx * sin th) 0) / (Vz * cos 0 - Vx * sin 0) = Vx / Vz := by
  have hder : HasDerivAt (fun th ↦ Vz * cos th - Vx * sin th) _ 0 :=
    ((hasDerivAt_id' _).cos.const_mul Vz).fun_sub ((hasDerivAt_id' _).sin.const_mul Vx)
  rw [hder.deriv]
  norm_num

/-- For bb > 0, the model's shallow-step shift ratio s/T = −bb·sin(2·mm)/(1 + bb·sin² mm) has derivative −2·bb with respect to the miscut angle mm at mm = 0. -/
theorem model_shift_ratio_miscut_derivative_at_zero (bb : ℝ) (hbb : 0 < bb) (hne : 1 + bb * (sin 0) ^ 2 ≠ 0) :
    deriv (fun mm ↦ (-bb) * sin (2 * mm) / (1 + bb * (sin mm) ^ 2)) 0 = (-2) * bb := by
  have hder : HasDerivAt (fun mm ↦ (-bb) * sin (2 * mm) / (1 + bb * (sin mm) ^ 2)) _ 0 :=
    (((hasDerivAt_id' _).const_mul 2).sin.const_mul (-bb)).fun_div ((((hasDerivAt_id' _).sin.fun_pow 2).const_mul bb).const_add 1) (by positivity)
  rw [hder.deriv]
  simp
  ring

end PatternShiftInCrystalGrowthFrom
